import Mathlib

/-!
# Ionic and electronic currents in a Ca-doped ceria disc at open circuit

An isothermal disc of Ca-doped ceria separates two oxygen pressures. Oxide ions and electrons carry steady, one-dimensional currents along z, which runs from the oxygen-poor to the oxygen-rich face; a prime denotes d/dz. In the theorems, si and se are the local ionic and electronic conductivities, and g = μ′ is the gradient of the chemical potential μ of O₂. All three are positive. The ionic transport number is t = si/(si + se).

With elementary charge e and electrochemical potentials ηᵢ of the oxide ions and ηₑ of the electrons, the electric current densities obey e·jᵢ = si·ηᵢ′/2 and e·jₑ = se·ηₑ′. Local equilibrium of ½O₂ + 2e⁻ ⇌ O²⁻ gives ηᵢ′ = 2ηₑ′ + g/2. Open circuit means jᵢ + jₑ = 0. In both theorems, (-si)/(si + se)·g/4 is ηₑ′ = −t·g/4, and the left side is e·jᵢ.
-/

open Real

namespace IonicAndElectronicCurrentsInA

/-- When the electrochemical potential of the electrons has the gradient ηₑ′ = −t·g/4, the ionic and electronic current densities are equal and opposite, e·jᵢ = −e·jₑ, so the open-circuit condition holds. -/
theorem ionic_and_electronic_currents_cancel (si se g : ℝ) (hsi : 0 < si) (hse : 0 < se) (hg : 0 < g) :
    si * (2 * ((-si) / (si + se) * g / 4) + g / 2) / 2 = (-se) * ((-si) / (si + se) * g / 4) := by
  field_simp
  ring

/-- With the open-circuit gradient ηₑ′ = −t·g/4, the ionic current density satisfies e·jᵢ = si·(1 − t)·g/4. -/
theorem ionic_current_from_transport_number (si se g : ℝ) (hsi : 0 < si) (hse : 0 < se) (hg : 0 < g) :
    si * (2 * ((-si) / (si + se) * g / 4) + g / 2) / 2 = si * (1 - si / (si + se)) * g / 4 := by
  ring

end IonicAndElectronicCurrentsInA
